import Mathlib

/-!
# Fisher renormalisation in an alloy of fixed composition: two calculation steps

A model alloy orders at a critical point and contains a mobile third species. "Ideal" refers to fixed chemical potential of that species, and tau is the reduced distance from the ideal critical point. In the logarithmic case (heat-capacity exponent α = 0), the singular part of the grand potential per site, in units of k_B times the critical temperature, is taken as K0·tau²·ln(tau)/2, with amplitude K0.

In a statistical model with Ns sites, En is the summed local energy variable of the ordering atoms. The ideal weight has the term −tau·En in its exponent. The mobile species is described by Gaussian variables coupled linearly to the local energy. Integrating them out at fixed composition gives the exponent terms −r·En − w·En²/(2·Ns). Here r depends on temperature and composition, and w is the squared coupling times the unconstrained Gaussian variance.
-/

open Real

namespace FisherRenormalisationInAnAlloyOf

/-- For positive tau and K0, the derivative of the singular potential K0·tau²·ln(tau)/2 with respect to tau is K0·tau·(ln(tau) + 1/2). -/
theorem derivative_of_logarithmic_singular_potential (tau K0 : ℝ) (htau : 0 < tau) (hK0 : 0 < K0) :
    deriv (fun tau ↦ K0 * tau ^ 2 * log tau / 2) tau = K0 * tau * (log tau + 1 / 2) := by
  have hder : HasDerivAt (fun tau ↦ K0 * tau ^ 2 * log tau / 2) _ tau :=
    ((((hasDerivAt_id' _).fun_pow 2).const_mul K0).fun_mul ((hasDerivAt_id' _).log (by positivity))).div_const 2
  rw [hder.deriv]
  field_simp
  ring

/-- For positive tau, w, r, En and Ns, the fixed-composition exponent −r·En − w·En²/(2·Ns) equals the ideal term −tau·En, plus Ns·(tau − r)²/(2·w), minus the square term w·(En − Ns·(tau − r)/w)²/(2·Ns). -/
theorem fixed_composition_exponent_completed_square (tau w r En Ns : ℝ) (htau : 0 < tau) (hw : 0 < w) (hr : 0 < r) (hEn : 0 < En)
    (hNs : 0 < Ns) :
    (-r) * En - w * En ^ 2 / (2 * Ns) = (-tau) * En + Ns * (tau - r) ^ 2 / (2 * w) - w * (En - Ns * (tau - r) / w) ^ 2 / (2 * Ns) := by
  field_simp
  ring

end FisherRenormalisationInAnAlloyOf
